import Mathlib

/-!
# Van der Waals torque between two uniaxial plates: weak anisotropy and a one-oscillator model

Two parallel uniaxial plates, with optic axes in their surfaces, face each other across an isotropic fluid. Retardation is neglected and permittivities are taken at imaginary frequency iξ. A plate has permittivity ε∥ along its axis and ε⊥ across it; its anisotropy is g = ε∥/ε⊥ − 1. The fluid's permittivity equals ε⊥. Each plate then enters the Lifshitz free energy through the reflection factor Δ = (s − 1)/(s + 1), where s = √(1 + g·y), y = cos²φ, and φ is the angle between the in-plane wavevector and the optic axis.

In the one-oscillator model, ε∥ = 1 + v/(1 + x²) and ε⊥ = 1 + w/(1 + x²). Here v and w are the oscillator strengths along and across the axis, and x = ξ/ω₀, with ω₀ the common oscillator frequency.
-/

open Real

namespace VanDerWaalsTorqueBetweenTwo

/-- For y = cos²φ > 0, the derivative of the reflection factor Δ with respect to the anisotropy g, at g = 0, is y/4. -/
theorem reflection_factor_slope_at_zero_anisotropy (y : ℝ) (hy : 0 < y) (hne : √(1 + 0 * y) + 1 ≠ 0) :
    deriv (fun g ↦ (√(1 + g * y) - 1) / (√(1 + g * y) + 1)) 0 = y / 4 := by
  have hder : HasDerivAt (fun g ↦ (√(1 + g * y) - 1) / (√(1 + g * y) + 1)) _ 0 :=
    (((((hasDerivAt_id' _).mul_const y).const_add 1).sqrt (by positivity)).sub_const 1).fun_div (((((hasDerivAt_id' _).mul_const y).const_add 1).sqrt (by positivity)).add_const 1) (by positivity)
  rw [hder.deriv]
  norm_num

/-- For positive x, v and w, the anisotropy ε∥/ε⊥ − 1 of the one-oscillator model equals (v − w)/(1 + w) divided by 1 + x²/(1 + w). This is a Lorentzian in ξ with static value (v − w)/(1 + w) and characteristic frequency ω₀√(1 + w). -/
theorem one_oscillator_anisotropy_is_lorentzian (x v w : ℝ) (hx : 0 < x) (hv : 0 < v) (hw : 0 < w) :
    (1 + v / (1 + x ^ 2)) / (1 + w / (1 + x ^ 2)) - 1 = (v - w) / (1 + w) / (1 + x ^ 2 / (1 + w)) := by
  field_simp
  ring

end VanDerWaalsTorqueBetweenTwo
